import Mathlib

/-!
# Effective correlation energy of a dopant with linear lattice coupling

A dopant in a semiconductor binds n = 0, 1 or 2 electrons in one orbital and is coupled to one classical lattice coordinate Q, a length. Its energy is n·ep − n·lam·Q + cs·Q²/2, plus U for n = 2. Here ep is the energy of the first electron at Q = 0, U the repulsion energy of two electrons at fixed Q, lam > 0 the coupling constant (a force) and cs > 0 the force constant, the same for all n. V0, V1 and V2 are the energies for n = 0, 1 and 2 at a common Q. E0s, E1s and E2s are the relaxed energies, taken at Q = 0, lam/cs and 2·lam/cs. Thermal energies connect two relaxed states; vertical energies are taken at fixed Q, starting from the relaxed initial state. Emitted electrons go to the conduction-band bottom, whose energy does not depend on Q.
-/

open Real

namespace EffectiveCorrelationEnergyOfADopant

/-- The derivative of the one-electron energy with respect to Q is the force constant times the displacement from lam/cs. -/
theorem deriv_one_electron_energy (ep Q lam cs : ℝ) (hlam : 0 < lam) (hcs : 0 < cs) :
    deriv (fun Q ↦ ep - lam * Q + cs * Q ^ 2 / 2) Q = cs * (Q - lam / cs) := by
  have hder : HasDerivAt (fun Q ↦ ep - lam * Q + cs * Q ^ 2 / 2) _ Q :=
    (((hasDerivAt_id' _).const_mul lam).const_sub ep).fun_add ((((hasDerivAt_id' _).fun_pow 2).const_mul cs).div_const 2)
  rw [hder.deriv]
  field_simp
  ring

/-- The derivative of the two-electron energy with respect to Q is the force constant times the displacement from 2·lam/cs. -/
theorem deriv_two_electron_energy (ep U Q lam cs : ℝ) (hlam : 0 < lam) (hcs : 0 < cs) :
    deriv (fun Q ↦ 2 * ep + U - 2 * lam * Q + cs * Q ^ 2 / 2) Q = cs * (Q - 2 * lam / cs) := by
  have hder : HasDerivAt (fun Q ↦ 2 * ep + U - 2 * lam * Q + cs * Q ^ 2 / 2) _ Q :=
    (((hasDerivAt_id' _).const_mul (2 * lam)).const_sub (2 * ep + U)).fun_add ((((hasDerivAt_id' _).fun_pow 2).const_mul cs).div_const 2)
  rw [hder.deriv]
  field_simp
  ring

/-- The relaxed energy of the centre with one electron is ep − lam²/(2·cs). -/
theorem relaxed_one_electron_energy (ep lam cs E1s : ℝ) (hlam : 0 < lam) (hcs : 0 < cs)
    (eE1s : E1s = ep - lam * (lam / cs) + cs * (lam / cs) ^ 2 / 2) :
    E1s = ep - lam ^ 2 / (2 * cs) := by
  subst eE1s
  field_simp
  ring

/-- The relaxed energy of the centre with two electrons is 2·ep + U, lowered by four times lam²/(2·cs). -/
theorem relaxed_two_electron_energy (ep U lam cs E2s : ℝ) (hlam : 0 < lam) (hcs : 0 < cs)
    (eE2s : E2s = 2 * ep + U - 2 * lam * (2 * lam / cs) + cs * (2 * lam / cs) ^ 2 / 2) :
    E2s = 2 * ep + U - 4 * lam ^ 2 / (2 * cs) := by
  subst eE2s
  field_simp
  ring

/-- The effective correlation energy E0s + E2s − 2·E1s, formed from the relaxed energies, equals U − lam²/cs. -/
theorem effective_correlation_energy (ep U lam cs E0s E1s E2s : ℝ) (hlam : 0 < lam) (hcs : 0 < cs)
    (eE0s : E0s = cs * 0 ^ 2 / 2)
    (eE1s : E1s = ep - lam * (lam / cs) + cs * (lam / cs) ^ 2 / 2)
    (eE2s : E2s = 2 * ep + U - 2 * lam * (2 * lam / cs) + cs * (2 * lam / cs) ^ 2 / 2) :
    E0s + E2s - 2 * E1s = U - lam ^ 2 / cs := by
  subst eE2s eE1s eE0s
  field_simp
  ring

/-- If the energies of the three charge states are taken at the same Q, the combination V0 + V2 − 2·V1 equals the repulsion energy U. -/
theorem correlation_energy_at_common_coordinate (ep U Q lam cs V0 V1 V2 : ℝ) (hlam : 0 < lam) (hcs : 0 < cs) (eV0 : V0 = cs * Q ^ 2 / 2)
    (eV1 : V1 = ep - lam * Q + cs * Q ^ 2 / 2)
    (eV2 : V2 = 2 * ep + U - 2 * lam * Q + cs * Q ^ 2 / 2) :
    V0 + V2 - 2 * V1 = U := by
  subst eV2 eV1 eV0
  ring

/-- For emission of the electron from the one-electron centre, the vertical ionisation energy exceeds the thermal one by lam²/(2·cs). -/
theorem vertical_sub_thermal_ionisation_one_electron (ep lam cs E0s E1s : ℝ) (hlam : 0 < lam) (hcs : 0 < cs) (eE0s : E0s = cs * 0 ^ 2 / 2)
    (eE1s : E1s = ep - lam * (lam / cs) + cs * (lam / cs) ^ 2 / 2) :
    cs * (lam / cs) ^ 2 / 2 - (ep - lam * (lam / cs) + cs * (lam / cs) ^ 2 / 2) - (E0s - E1s) = lam ^ 2 / (2 * cs) := by
  subst eE1s eE0s
  field_simp
  ring

/-- For emission of one electron from the two-electron centre, the vertical ionisation energy exceeds the thermal one by lam²/(2·cs). -/
theorem vertical_sub_thermal_ionisation_two_electron (ep U lam cs E1s E2s : ℝ) (hlam : 0 < lam) (hcs : 0 < cs)
    (eE1s : E1s = ep - lam * (lam / cs) + cs * (lam / cs) ^ 2 / 2)
    (eE2s : E2s = 2 * ep + U - 2 * lam * (2 * lam / cs) + cs * (2 * lam / cs) ^ 2 / 2) :
    ep - lam * (2 * lam / cs) + cs * (2 * lam / cs) ^ 2 / 2 - (2 * ep + U - 2 * lam * (2 * lam / cs) + cs * (2 * lam / cs) ^ 2 / 2) - (E1s - E2s) = lam ^ 2 / (2 * cs) := by
  subst eE2s eE1s
  field_simp
  ring

/-- At Q = 0, the relaxed position of the empty centre, the energy of the one-electron centre lies lam²/(2·cs) above its relaxed energy. -/
theorem excess_energy_after_vertical_capture_of_first_electron (ep lam cs E1s : ℝ) (hlam : 0 < lam) (hcs : 0 < cs)
    (eE1s : E1s = ep - lam * (lam / cs) + cs * (lam / cs) ^ 2 / 2) :
    ep - lam * 0 + cs * 0 ^ 2 / 2 - E1s = lam ^ 2 / (2 * cs) := by
  subst eE1s
  field_simp
  ring

/-- At Q = lam/cs, the relaxed position of the one-electron centre, the energy of the two-electron centre lies lam²/(2·cs) above its relaxed energy. -/
theorem excess_energy_after_vertical_capture_of_second_electron (ep U lam cs E2s : ℝ) (hlam : 0 < lam) (hcs : 0 < cs)
    (eE2s : E2s = 2 * ep + U - 2 * lam * (2 * lam / cs) + cs * (2 * lam / cs) ^ 2 / 2) :
    2 * ep + U - 2 * lam * (lam / cs) + cs * (lam / cs) ^ 2 / 2 - E2s = lam ^ 2 / (2 * cs) := by
  subst eE2s
  field_simp
  ring

/-- The vertical ionisation energy of the one-electron centre minus that of the two-electron centre equals U − lam²/cs. -/
theorem vertical_ionisation_energy_difference (ep U lam cs : ℝ) (hlam : 0 < lam) (hcs : 0 < cs) :
    cs * (lam / cs) ^ 2 / 2 - (ep - lam * (lam / cs) + cs * (lam / cs) ^ 2 / 2) - (ep - lam * (2 * lam / cs) + cs * (2 * lam / cs) ^ 2 / 2 - (2 * ep + U - 2 * lam * (2 * lam / cs) + cs * (2 * lam / cs) ^ 2 / 2)) = U - lam ^ 2 / cs := by
  ring

end EffectiveCorrelationEnergyOfADopant
